import Mathlib

/-!
# Crossover kinetics of organic oxidation by hydroxyl radicals under ultraviolet light

In a uniform parcel of water, ultraviolet light produces hydroxyl radicals at the constant rate Gs per unit volume. With radical concentration rr and organic concentration Cc, the organic reacts at the rate ks·Cc·rr, each attack removing one radical and one molecule. The background scavenges radicals at the rate ss·rr, with constant frequency ss. Thus d(rr)/dt = Gs − (ks·Cc + ss)·rr and d(Cc)/dt = −ks·Cc·rr.

The steady-state premise, used in the first three theorems, sets rr = Gs/(ks·Cc + ss). Ca is the initial organic concentration, and Cs stands for the crossover concentration ss/ks, at which organic and background take equal shares of the radicals. In the last theorem two organics, with concentrations A1 and A2 and rate constants k1 and k2, compete for the radicals. All quantities are positive, and log is the natural logarithm.
-/

open Real

namespace CrossoverKineticsOfOrganicOxidationBy

/-- The steady-state removal rate of the organic, ks·Cc·Gs/(ks·Cc + ss), equals Gs·Cc/(Cc + ss/ks), where ss/ks is the crossover concentration. -/
theorem steady_state_removal_rate_in_crossover_form (Cc Gs ks ss : ℝ) (hCc : 0 < Cc) (hGs : 0 < Gs) (hks : 0 < ks) (hss : 0 < ss) :
    ks * Cc * Gs / (ks * Cc + ss) = Gs * Cc / (Cc + ss / ks) := by
  field_simp

/-- The derivative of Ca − Cc + (ss/ks)·log(Ca/Cc) with respect to Cc, multiplied by the steady-state rate of change of Cc, equals the radical production rate Gs. -/
theorem crossover_expression_grows_at_production_rate (Cc Ca Gs ks ss : ℝ) (hCc : 0 < Cc) (hCa : 0 < Ca) (hGs : 0 < Gs) (hks : 0 < ks)
    (hss : 0 < ss) :
    deriv (fun Cc ↦ Ca - Cc + ss / ks * log (Ca / Cc)) Cc * ((-ks) * Cc * Gs / (ks * Cc + ss)) = Gs := by
  have hder : HasDerivAt (fun Cc ↦ Ca - Cc + ss / ks * log (Ca / Cc)) _ Cc :=
    ((hasDerivAt_id' _).const_sub Ca).fun_add ((((hasDerivAt_const _ Ca).fun_div (hasDerivAt_id' _) (by positivity)).log (by positivity)).const_mul (ss / ks))
  rw [hder.deriv]
  field_simp
  ring

/-- The apparent reaction order, Cc times the derivative with respect to Cc of the logarithm of the removal rate Gs·Cc/(Cc + Cs), equals Cs/(Cc + Cs), the fraction of radicals lost to the background. -/
theorem apparent_order_equals_background_share (Cc Cs Gs : ℝ) (hCc : 0 < Cc) (hCs : 0 < Cs) (hGs : 0 < Gs) :
    Cc * deriv (fun Cc ↦ log (Gs * Cc / (Cc + Cs))) Cc = Cs / (Cc + Cs) := by
  have hder : HasDerivAt (fun Cc ↦ log (Gs * Cc / (Cc + Cs))) _ Cc :=
    (((hasDerivAt_id' _).const_mul Gs).fun_div ((hasDerivAt_id' _).add_const Cs) (by positivity)).log (by positivity)
  rw [hder.deriv]
  field_simp
  ring

/-- Without the steady-state premise, the partial derivatives of rr − Cc − (ss/ks)·log Cc with respect to rr and Cc, each multiplied by that variable's rate of change from the rate equations, sum to the production rate Gs. -/
theorem differential_radical_balance_one_organic (Cc Gs ks ss rr : ℝ) (hCc : 0 < Cc) (hGs : 0 < Gs) (hks : 0 < ks) (hss : 0 < ss)
    (hrr : 0 < rr) :
    deriv (fun rr ↦ rr - Cc - ss / ks * log Cc) rr * (Gs - (ks * Cc + ss) * rr) + deriv (fun Cc ↦ rr - Cc - ss / ks * log Cc) Cc * ((-ks) * Cc * rr) = Gs := by
  have hder1 : HasDerivAt (fun rr ↦ rr - Cc - ss / ks * log Cc) _ rr :=
    ((hasDerivAt_id' _).sub_const Cc).sub_const (ss / ks * log Cc)
  have hder2 : HasDerivAt (fun Cc ↦ rr - Cc - ss / ks * log Cc) _ Cc :=
    ((hasDerivAt_id' _).const_sub rr).fun_sub (((hasDerivAt_id' _).log (by positivity)).const_mul (ss / ks))
  rw [hder1.deriv, hder2.deriv]
  field_simp
  ring

/-- For two competing organics without the steady-state premise, the partial derivatives of rr − A1 − A2 − (ss/k1)·log A1 with respect to rr, A1 and A2, each multiplied by that variable's rate of change, sum to the production rate Gs. -/
theorem differential_radical_balance_two_organics (Gs ss rr k1 k2 A1 A2 : ℝ) (hGs : 0 < Gs) (hss : 0 < ss) (hrr : 0 < rr) (hk1 : 0 < k1)
    (hk2 : 0 < k2) (hA1 : 0 < A1) (hA2 : 0 < A2) :
    deriv (fun rr ↦ rr - A1 - A2 - ss / k1 * log A1) rr * (Gs - (ss + k1 * A1 + k2 * A2) * rr) + deriv (fun A1 ↦ rr - A1 - A2 - ss / k1 * log A1) A1 * ((-k1) * A1 * rr) + deriv (fun A2 ↦ rr - A1 - A2 - ss / k1 * log A1) A2 * ((-k2) * A2 * rr) = Gs := by
  have hder1 : HasDerivAt (fun rr ↦ rr - A1 - A2 - ss / k1 * log A1) _ rr :=
    (((hasDerivAt_id' _).sub_const A1).sub_const A2).sub_const (ss / k1 * log A1)
  have hder2 : HasDerivAt (fun A1 ↦ rr - A1 - A2 - ss / k1 * log A1) _ A1 :=
    (((hasDerivAt_id' _).const_sub rr).sub_const A2).fun_sub (((hasDerivAt_id' _).log (by positivity)).const_mul (ss / k1))
  have hder3 : HasDerivAt (fun A2 ↦ rr - A1 - A2 - ss / k1 * log A1) _ A2 :=
    ((hasDerivAt_id' _).const_sub (rr - A1)).sub_const (ss / k1 * log A1)
  rw [hder1.deriv, hder2.deriv, hder3.deriv]
  field_simp
  ring

end CrossoverKineticsOfOrganicOxidationBy
